import Mathlib

/-!
# Chlorine pairing on Si(100) dimers and the order of SiCl₂ desorption

Chlorine atoms occupy a Si(100) surface made of dimers, each with two equivalent sites that hold at most one Cl atom. Atoms on different dimers do not interact, and pairing is in equilibrium at temperature T. The pairing factor is kap = exp(ε/k_BT), where ε ≥ 0 is the energy gained when two Cl atoms share a dimer. For one dimer, lam = q·exp((μ − E₁)/k_BT), with vibrational factor q per atom, chemical potential μ and energy E₁ of a single Cl atom on a dimer. Z is the sum of the statistical weights of the empty, singly and doubly occupied dimer, pl the fraction of dimers with two Cl atoms, and thl the coverage, the fraction of occupied sites.

SiCl₂ desorbs from doubly occupied dimers at a rate proportional to pl. The local order in coverage θ, d ln pl/d ln θ at fixed T, is taken as 1 + 1/√(1 + 4(kap − 1)θ(1 − θ)).
-/

open Real

namespace ChlorinePairingOnSiDimersAnd

/-- The pair fraction and the coverage given by the statistical weights of a dimer satisfy an equation that contains only these two quantities and the pairing factor. -/
theorem pair_fraction_equation_from_statistical_weights (lam kap Z pl thl : ℝ) (hlam : 0 < lam) (hkap : 0 < kap)
    (eZ : Z = 1 + 2 * lam + kap * lam ^ 2) (epl : pl = kap * lam ^ 2 / Z)
    (ethl : thl = (lam + kap * lam ^ 2) / Z) :
    pl * (1 - 2 * thl + pl) = kap * (thl - pl) ^ 2 := by
  subst ethl epl eZ
  field_simp
  ring

/-- At half coverage, the expression for the local desorption order equals one plus the reciprocal square root of the pairing factor. -/
theorem desorption_order_at_half_coverage (kap : ℝ) (hkap : 0 < kap) (hne : √(1 + 4 * (kap - 1) * (1 / 2) * (1 - 1 / 2)) ≠ 0) :
    1 + 1 / √(1 + 4 * (kap - 1) * (1 / 2) * (1 - 1 / 2)) = 1 + 1 / √kap := by
  ring

end ChlorinePairingOnSiDimersAnd
